import Mathlib

/-!
# Hanle effect: polarisation of the fluorescence and its Doppler correction

An atom with a J=0 ground state and a J=1 excited level (lifetime τ, Landé factor g) is weakly excited by X-polarised light in a field B along Z. The reduced field is y = 2gμ_B·Bτ/ħ. For fluorescence along Z, the polarisation P is the difference over the sum of the intensities at analyser angles 0 and π/2 from X; Q is the same for ±π/4.

These expressions are taken as given. A flat exciting spectrum yields Q = y/(1+y²). For monochromatic light with angular detuning δ and s = 2δτ, the difference and sum in P are proportional to f_c = (s²+1−y²)/N and f_p = (s²+1+y²)/N, where N = ((s−y)²+1)((s+y)²+1). For a laser at line centre and Doppler detunings distributed as exp(−δ²/D²), the variable et is η = 1/(√π·Dτ), proportional to the ratio of natural to Doppler width. For small η, P ≈ (1/(1+y²)−η)/(1−η) ≈ (1−ηy²)/(1+y²).
-/

open Real

namespace HanleEffectPolarisationOfTheFluorescence

/-- The dispersion curve Q = y/(1+y²) has the derivative (1−y²)/(1+y²)² with respect to the reduced field y. -/
theorem deriv_dispersion_curve (y : ℝ) (hne : 1 + y ^ 2 ≠ 0) (hne1 : (1 + y ^ 2) ^ 2 ≠ 0) :
    deriv (fun y ↦ y / (1 + y ^ 2)) y = (1 - y ^ 2) / (1 + y ^ 2) ^ 2 := by
  have hder : HasDerivAt (fun y ↦ y / (1 + y ^ 2)) _ y :=
    (hasDerivAt_id' _).fun_div (((hasDerivAt_id' _).fun_pow 2).const_add 1) hne
  rw [hder.deriv]
  ring

/-- At zero detuning, s = 0, as for an atom at rest in resonant monochromatic light, the polarisation P = f_c/f_p equals (1−y²)/(1+y²). -/
theorem polarisation_at_zero_detuning (y : ℝ) (hne : (0 ^ 2 + 1 + y ^ 2) / (((0 - y) ^ 2 + 1) * ((0 + y) ^ 2 + 1)) ≠ 0)
    (hne1 : ((0 - y) ^ 2 + 1) * ((0 + y) ^ 2 + 1) ≠ 0) (hne2 : 1 + y ^ 2 ≠ 0) :
    (0 ^ 2 + 1 - y ^ 2) / (((0 - y) ^ 2 + 1) * ((0 + y) ^ 2 + 1)) / ((0 ^ 2 + 1 + y ^ 2) / (((0 - y) ^ 2 + 1) * ((0 + y) ^ 2 + 1))) = (1 - y ^ 2) / (1 + y ^ 2) := by
  field_simp
  ring

/-- At fixed reduced field y, the approximate polarisation (1/(1+y²)−η)/(1−η) has the derivative −y²/(1+y²) with respect to η at η = 0. -/
theorem first_order_doppler_coefficient_of_polarisation (y : ℝ) (hne : 1 + y ^ 2 ≠ 0) :
    deriv (fun et ↦ (1 / (1 + y ^ 2) - et) / (1 - et)) 0 = (-y ^ 2) / (1 + y ^ 2) := by
  have hder : HasDerivAt (fun et ↦ (1 / (1 + y ^ 2) - et) / (1 - et)) _ 0 :=
    ((hasDerivAt_id' _).const_sub (1 / (1 + y ^ 2))).fun_div ((hasDerivAt_id' _).const_sub 1) (by positivity)
  rw [hder.deriv]
  field_simp
  ring

/-- For η > 0, the first-order expression (1−ηy²)/(1+y²) for the polarisation equals 1/2 at the reduced field y = 1/√(1+2η). -/
theorem first_order_polarisation_eq_half_at_shifted_field (et : ℝ) (het : 0 < et) :
    (1 - et * (1 / √(1 + 2 * et)) ^ 2) / (1 + (1 / √(1 + 2 * et)) ^ 2) = 1 / 2 := by
  field_simp
  rw [Real.sq_sqrt (by positivity)]
  ring

end HanleEffectPolarisationOfTheFluorescence
